import Mathlib

/-!
# Mean delay of a DRAM wordline: effects of line height and driver resistance

A DRAM wordline is a uniform line of total resistance R and capacitance C, without inductance or leakage, charged by a voltage step V₀. At the reference height, its capacitance per cell consists of p, which scales with height, and q, which does not. Multiplying the height by y makes RC proportional to (q + y·p)/y.

For a driver resistance R_d, aa = R_d/R. The variable x is position divided by line length. The mean delay m(x) is the time integral of 1 − V/V₀ in units of RC, where V is the local voltage; it obeys m″ = −1. Its profiles are taken as given: aa + x − x²/2 for one driver at x = 0 with the other end open, and aa/2 + x/2 − x²/2 for identical drivers at both ends.
-/

open Real

namespace MeanDelayOfADramWordline

/-- At the reference height y = 1, the derivative of ln(RC) with respect to the height factor y is −q/(p + q), minus the share of the capacitance that is independent of height. -/
theorem log_rc_height_sensitivity_eq_neg_fixed_capacitance_share (p q : ℝ) (hp : 0 < p) (hq : 0 < q) :
    deriv (fun y ↦ log ((q + y * p) / y)) 1 = (-q) / (p + q) := by
  have hder : HasDerivAt (fun y ↦ log ((q + y * p) / y)) _ 1 :=
    ((((hasDerivAt_id' _).mul_const p).const_add q).fun_div (hasDerivAt_id' _) (by positivity)).log (by positivity)
  rw [hder.deriv]
  ring

/-- The mean delay profile of a line with one driver has zero slope at the open end x = 1. -/
theorem mean_delay_slope_zero_at_open_end (aa : ℝ) (haa : 0 < aa) :
    deriv (fun x ↦ aa + x - x ^ 2 / 2) 1 = 0 := by
  have hder : HasDerivAt (fun x ↦ aa + x - x ^ 2 / 2) _ 1 :=
    ((hasDerivAt_id' _).const_add aa).fun_sub (((hasDerivAt_id' _).fun_pow 2).div_const 2)
  rw [hder.deriv]
  ring

/-- The mean delay profile of a line with one driver satisfies m(0) = aa·m′(0) at the driven end. -/
theorem mean_delay_satisfies_driver_boundary_condition (aa : ℝ) (haa : 0 < aa) :
    aa + 0 - 0 ^ 2 / 2 = aa * deriv (fun x ↦ aa + x - x ^ 2 / 2) 0 := by
  have hder : HasDerivAt (fun x ↦ aa + x - x ^ 2 / 2) _ 0 :=
    ((hasDerivAt_id' _).const_add aa).fun_sub (((hasDerivAt_id' _).fun_pow 2).div_const 2)
  rw [hder.deriv]
  ring

/-- With one driver, the mean delay profile takes the value 1/2 + aa, in units of RC, at the far end. -/
theorem far_end_mean_delay_with_one_driver (aa : ℝ) (haa : 0 < aa) :
    aa + 1 - 1 ^ 2 / 2 = 1 / 2 + aa := by
  ring

/-- With identical drivers at both ends, the mean delay profile takes the value 1/8 + aa/2, in units of RC, at the midpoint. -/
theorem midpoint_mean_delay_with_two_drivers (aa : ℝ) (haa : 0 < aa) :
    aa / 2 + 1 / 2 / 2 - (1 / 2) ^ 2 / 2 = 1 / 8 + aa / 2 := by
  ring

/-- The midpoint mean delay with a driver at each end, divided by the far-end mean delay with one such driver, is (1 + 4·aa)/(4 + 8·aa). -/
theorem mean_delay_ratio_two_drivers_to_one (aa : ℝ) (haa : 0 < aa) (hne : aa + 1 - 1 ^ 2 / 2 ≠ 0) :
    (aa / 2 + 1 / 2 / 2 - (1 / 2) ^ 2 / 2) / (aa + 1 - 1 ^ 2 / 2) = (1 + 4 * aa) / (4 + 8 * aa) := by
  grind

end MeanDelayOfADramWordline
